import Mathlib

/-!
# Frozen-core error of the Ga 3d shell in a model of GaN

In an electrostatic model of Ga in GaN (Hartree atomic units), na electrons leave a spherical valence cloud when the crystal forms. The cloud's density per electron is k³exp(−kr)/(8π), where r is the distance from the nucleus and k the decay constant. The fraction of the cloud inside radius r is qr = 1 − exp(−kr)(1 + kr + (kr)²/2). One cloud electron gives a 3d electron the potential energy v(r) = [1 − exp(−kr)(1 + kr/2)]/r.

Removing valence charge makes the 3d shell contract ("breathe"); freezing the shell neglects this relaxation. Suppose it is frozen in the shape it takes after removal of nr valence electrons. To second order, and in units of a common energy coefficient, the breathing error in the energy is then (na − nr)²/2 in the crystal and nr²/2 in the free atom.
-/

open Real

namespace FrozenCoreErrorOfTheGa

/-- For r > 0 and k > 0, the potential v(r) = [1 − exp(−kr)(1 + kr/2)]/r satisfies Gauss's law in the form dv/dr = −qr/r², where qr is the enclosed fraction of the valence cloud. -/
theorem valence_cloud_potential_satisfies_gauss_law (r k qr : ℝ) (hr : 0 < r) (hk : 0 < k)
    (eqr : qr = 1 - exp ((-k) * r) * (1 + k * r + (k * r) ^ 2 / 2)) :
    deriv (fun r ↦ (1 - exp ((-k) * r) * (1 + k * r / 2)) / r) r = (-qr) / r ^ 2 := by
  subst eqr
  have hder : HasDerivAt (fun r ↦ (1 - exp ((-k) * r) * (1 + k * r / 2)) / r) _ r :=
    ((((hasDerivAt_id' _).const_mul (-k)).exp.fun_mul ((((hasDerivAt_id' _).const_mul k).div_const 2).const_add 1)).const_sub 1).fun_div (hasDerivAt_id' _) (by positivity)
  rw [hder.deriv]
  ring

/-- The second-order breathing error of the crystal, (na − nr)²/2, minus that of the free atom, nr²/2, equals na(na − 2nr)/2. -/
theorem breathing_error_crystal_minus_atom (na nr : ℝ) :
    (na - nr) ^ 2 / 2 - nr ^ 2 / 2 = na * (na - 2 * nr) / 2 := by
  ring

end FrozenCoreErrorOfTheGa
